import Mathlib

/-!
# Algebraic steps for the closing numbers of the Madelung rule

Electrons fill the subshells (n, l) of a central field, one per spin orbital, by increasing n+l, then increasing n (the Madelung rule, a postulate). Block N comprises the subshells with n+l = N. The closing number Z_N, the electron count filling blocks 1 to N, is N(N+1)(N+2)/6, plus (N+1)/2 for odd N. The theorems are algebraic steps in deriving this formula and its growth.

Here l is the orbital angular momentum quantum number; j numbers the pair of blocks 2j−1 and 2j, holding 4j² electrons; k = (N+1)/2 for odd N; x = N+1; kap is −1 for even N and 2 for odd N, so that 6Z_N = x³ + kap·x; y = ∛(6Z_N); and u stands for the estimate y − kap/(3y) of x. All variables are treated as real, and all but kap as positive.
-/

open Real

namespace AlgebraicStepsForTheClosingNumbers

/-- For l > 0, the subshell capacity 2(2l+1) equals the difference of the consecutive doubled squares 2(l+1)² and 2l². -/
theorem subshell_capacity_eq_difference_of_doubled_squares (l : ℝ) (hl : 0 < l) :
    2 * (l + 1) ^ 2 - 2 * l ^ 2 = 2 * (2 * l + 1) := by
  ring

/-- The polynomial S(j) = j(j+1)(2j+1)/6 satisfies S(j) − S(j−1) = j², a quarter of the number of electrons in the j-th pair of blocks. -/
theorem sum_of_squares_formula_step (j : ℝ) (hj : 0 < j) :
    j * (j + 1) * (2 * j + 1) / 6 - (j - 1) * j * (2 * j - 1) / 6 = j ^ 2 := by
  ring

/-- At an odd block index N = 2k−1, the cubic term N(N+1)(N+2)/6 of the closing number equals (4k³ − k)/3. -/
theorem closing_number_cubic_term_at_odd_index (k : ℝ) (hk : 0 < k) :
    (2 * k - 1) * (2 * k) * (2 * k + 1) / 6 = (4 * k ^ 3 - k) / 3 := by
  ring

/-- For angular momentum l > 0, the polynomial T(l) = l(l−1)(4l+1)/6 satisfies T(l+1) − T(l) = l(2l+1). -/
theorem angular_momentum_sum_formula_step (l : ℝ) (hl : 0 < l) :
    (l + 1) * l * (4 * l + 5) / 6 - l * (l - 1) * (4 * l + 1) / 6 = l * (2 * l + 1) := by
  ring

/-- With x = N+1, the expression (x−1)x(x+1), which is six times the closing number for even N, equals x³ − x. -/
theorem six_times_even_closing_formula_eq_cubic (x : ℝ) (hx : 0 < x) :
    (x - 1) * x * (x + 1) = x ^ 3 - x := by
  ring

/-- With x = N+1, the expression (x−1)x(x+1) + 6x/2, which is six times the closing number for odd N, equals x³ + 2x. -/
theorem six_times_odd_closing_formula_eq_cubic (x : ℝ) (hx : 0 < x) :
    (x - 1) * x * (x + 1) + 6 * x / 2 = x ^ 3 + 2 * x := by
  ring

/-- The cube (x+1)³ exceeds x³ + 2x, six times the closing number for odd N, by 3x² + x + 1. -/
theorem next_cube_minus_odd_closing_cubic (x : ℝ) (hx : 0 < x) :
    (x + 1) ^ 3 - x ^ 3 - 2 * x = 3 * x ^ 2 + x + 1 := by
  ring

/-- The closing-number cubic x³ + kap·x, evaluated at the estimate y − kap/(3y) in place of x, equals y³ − kap³/(27y³). -/
theorem closing_cubic_at_index_estimate (y kap : ℝ) (hy : 0 < y) :
    (y - kap / (3 * y)) ^ 3 + kap * (y - kap / (3 * y)) = y ^ 3 - kap ^ 3 / (27 * y ^ 3) := by
  field_simp
  ring

/-- The values of the closing-number cubic at x and at u, x³ + kap·x and u³ + kap·u, differ by (x − u)(x² + xu + u² + kap). -/
theorem closing_cubic_difference_factorization (x u kap : ℝ) (hx : 0 < x) (hu : 0 < u) :
    x ^ 3 + kap * x - (u ^ 3 + kap * u) = (x - u) * (x ^ 2 + x * u + u ^ 2 + kap) := by
  ring

end AlgebraicStepsForTheClosingNumbers
